import Mathlib

/-!
# Polarisation gap of a fine two-material line grating

A grating of parallel lines alternates between two isotropic, non-magnetic materials, and light falls on it at normal incidence. Material 1 fills the fraction f of each period and material 2 the fraction 1 − f. Their permittivities relative to vacuum are e1 and e2, taken here as real and positive.

In the limit of a vanishing period, the effective permittivity is the arithmetic mean f·e1 + (1 − f)·e2 for electric field along the lines, and the harmonic mean 1/(f/e1 + (1 − f)/e2) for electric field across them. Both means are premises here. The polarisation gap is the first minus the second.

Where material 2 is vacuum, x is the permittivity of material 1 minus 1. D is the difference e1 − e2, so the local permittivity deviates from its average over a period by (1 − f)·D in material 1 and by −f·D in material 2.
-/

open Real

namespace PolarisationGapOfAFineTwo

/-- The arithmetic mean of the two permittivities minus their harmonic mean equals f(1 − f)(e1 − e2)² divided by f·e2 + (1 − f)·e1. -/
theorem polarisation_gap_eq (f e1 e2 : ℝ) (hf : 0 < f) (he1 : 0 < e1) (he2 : 0 < e2)
    (hne : f / e1 + (1 - f) / e2 ≠ 0) (hne1 : f * e2 + (1 - f) * e1 ≠ 0) :
    f * e1 + (1 - f) * e2 - 1 / (f / e1 + (1 - f) / e2) = f * (1 - f) * (e1 - e2) ^ 2 / (f * e2 + (1 - f) * e1) := by
  grind

/-- For lines of permittivity 1 + x separated by vacuum, the derivative of the polarisation gap with respect to x is zero at x = 0. -/
theorem deriv_polarisation_gap_at_zero_contrast (f : ℝ) (hf : 0 < f) (hne : f / (1 + 0) + 1 - f ≠ 0) :
    deriv (fun x ↦ f * (1 + x) + (1 - f) - 1 / (f / (1 + x) + 1 - f)) 0 = 0 := by
  have hder : HasDerivAt (fun x ↦ f * (1 + x) + (1 - f) - 1 / (f / (1 + x) + 1 - f)) _ 0 :=
    ((((hasDerivAt_id' _).const_add 1).const_mul f).add_const (1 - f)).fun_sub ((hasDerivAt_const _ 1).fun_div ((((hasDerivAt_const _ f).fun_div ((hasDerivAt_id' _).const_add 1) (by positivity)).add_const 1).sub_const f) (by positivity))
  rw [hder.deriv]
  ring

/-- The squared deviation of the local permittivity from its average, itself averaged over one period, is f(1 − f)D². -/
theorem mean_sq_permittivity_deviation (f D : ℝ) (hf : 0 < f) (hD : 0 < D) :
    f * ((1 - f) * D) ^ 2 + (1 - f) * (f * D) ^ 2 = f * (1 - f) * D ^ 2 := by
  ring

end PolarisationGapOfAFineTwo
